import Mathlib

/-!
# The thermodynamic transition level of a point defect

A point defect in a crystal can take two charge states, 1 and 2, that contain the same atoms. Their charges q1 and q2 are different and are counted in units of the positive elementary charge. The energies a1 and a2 are those of the isolated, relaxed defect in the two states, relative to the perfect crystal, with exchanged electrons referred to the valence-band maximum. They do not depend on the Fermi level E_F, which is measured from the same maximum. The reservoir term is m = −∑ nᵢμᵢ, where nᵢ is the number of atoms of species i added to form the defect (negative for removal) and μᵢ is their chemical potential. The formation energies of the two states are a1 + m + q1·E_F and a2 + m + q2·E_F.
-/

open Real

namespace TheThermodynamicTransitionLevelOfA

/-- At the Fermi level (a1 − a2)/(q2 − q1), the two charge states have equal formation energies. -/
theorem formation_energies_eq_at_transition_level (a1 a2 q1 q2 m : ℝ) (hne : q2 - q1 ≠ 0) :
    a1 + m + q1 * ((a1 - a2) / (q2 - q1)) = a2 + m + q2 * ((a1 - a2) / (q2 - q1)) := by
  field_simp
  ring

/-- The transition level, written as the formation energy of state 1 minus that of state 2, both at E_F = 0, divided by q2 − q1, has zero derivative with respect to the reservoir term m. -/
theorem deriv_transition_level_reservoir_term_eq_zero (a1 a2 q1 q2 m : ℝ) (hne : q2 - q1 ≠ 0) :
    deriv (fun m ↦ (a1 + m - (a2 + m)) / (q2 - q1)) m = 0 := by
  have hder : HasDerivAt (fun m ↦ (a1 + m - (a2 + m)) / (q2 - q1)) _ m :=
    (((hasDerivAt_id' _).const_add a1).fun_sub ((hasDerivAt_id' _).const_add a2)).div_const (q2 - q1)
  rw [hder.deriv]
  ring

end TheThermodynamicTransitionLevelOfA
